import Mathlib

/-!
# Steady electronic current in an ion-blocked Ag | AgBr | graphite cell

An AgBr layer of thickness L at temperature T lies between silver and graphite, which blocks Ag⁺, the only mobile ion. Ionic defects far outnumber electrons and holes, which are dilute, in mutual equilibrium and of constant mobility; neither contact has a Fermi-level step. In the steady state electrons and holes move by diffusion, and the current density J, positive from graphite to silver, is taken as given by

(eL/kT)·J = n0·(1 − exp(−u)) + p0·(exp(u) − 1).

Here u = eV/kT, with V > 0 the voltage of graphite relative to silver, e the elementary charge and k Boltzmann's constant. n0 and p0 are the electron and hole conductivities of AgBr at a pure silver contact. An alloy electrode with silver activity a replaces n0 by a·n0 and p0 by p0/a.
-/

open Real

namespace SteadyElectronicCurrentInAnIon

/-- The derivative of the scaled current density (eL/kT)·J with respect to the reduced voltage u is n0·exp(−u) + p0·exp(u), the electronic conductivity of AgBr at the graphite contact. -/
theorem scaled_current_slope_eq_conductivity_at_graphite (u n0 p0 : ℝ) (hu : 0 < u) (hn0 : 0 < n0) (hp0 : 0 < p0) :
    deriv (fun u ↦ n0 * (1 - exp (-u)) + p0 * (exp u - 1)) u = n0 * exp (-u) + p0 * exp u := by
  have hder : HasDerivAt (fun u ↦ n0 * (1 - exp (-u)) + p0 * (exp u - 1)) _ u :=
    (((hasDerivAt_id' _).fun_neg.exp.const_sub 1).const_mul n0).fun_add (((hasDerivAt_id' _).exp.sub_const 1).const_mul p0)
  rw [hder.deriv]
  ring

/-- At the same reduced voltage u, the scaled current density (eL/kT)·J with an electrode of silver activity a, minus that with pure silver, equals (1 − a)·(1 − exp(−u))·((p0/a)·exp(u) − n0). -/
theorem current_change_with_silver_activity_factorizes (u a n0 p0 : ℝ) (hu : 0 < u) (ha : 0 < a) (hn0 : 0 < n0) (hp0 : 0 < p0) :
    a * n0 * (1 - exp (-u)) + p0 / a * (exp u - 1) - n0 * (1 - exp (-u)) - p0 * (exp u - 1) = (1 - a) * (1 - exp (-u)) * (p0 / a * exp u - n0) := by
  simp only [Real.exp_add, Real.exp_sub, Real.exp_neg]
  field_simp
  ring

end SteadyElectronicCurrentInAnIon
